import Mathlib

/-!
# Steady states of energy-transfer upconversion in an Er³⁺ level ladder

Er³⁺ ions in an optically thin crystal form a ladder of levels, pumped continuously from level 0 to 1 at constant ground-state density. Levels 1, 2, 3 decay directly to level 0 with rate constants a1, a2, a3. An ion in level 1 can drop to level 0 while raising another from level i to i+1, at rate per volume wi·N₁·Nᵢ (coefficients w1, w2; Nᵢ is the density in level i). Stimulated emission, excited-state absorption and back transfer are omitted.

For the two-step ladder, gs is the excitation rate per volume, proportional to pump power, n1 and n2 are the steady-state densities N₁ and N₂, and ss = √(1 + 8·w1·gs/a1²).

For the three-step ladder, uu, q2 and top3 are the steady-state densities N₁, N₂ and N₃, g3 is the excitation rate per volume, and ths = w2·uu/(a2 + w2·uu) is the fraction of ions leaving level 2 that go upward.
-/

open Real

namespace SteadyStatesOfEnergyTransferUpconversion

/-- The two-step densities n1 = a1/(4·w1)·(ss − 1) and n2 = a1²/(16·w1·a2)·(ss − 1)² satisfy the balance of level 2: the transfer rate w1·n1² into it equals its decay rate a2·n2. -/
theorem two_step_densities_satisfy_level_two_balance (a1 a2 w1 gs ss n1 n2 : ℝ) (ha1 : 0 < a1) (ha2 : 0 < a2) (hw1 : 0 < w1) (hgs : 0 < gs)
    (ess : ss = √(1 + 8 * w1 * gs / a1 ^ 2)) (en1 : n1 = a1 / (4 * w1) * (ss - 1))
    (en2 : n2 = a1 ^ 2 / (16 * w1 * a2) * (ss - 1) ^ 2) :
    w1 * n1 ^ 2 = a2 * n2 := by
  subst en2 en1 ess
  field_simp
  ring

/-- At the excitation rate a1²/w1, the two-step formula for the density of level 1 gives a1/(2·w1), the density at which linear decay and transfer empty that level equally fast. -/
theorem level_one_density_at_crossover_excitation_rate (a1 w1 : ℝ) (ha1 : 0 < a1) (hw1 : 0 < w1) :
    a1 / (4 * w1) * (√(1 + 8 * w1 * (a1 ^ 2 / w1) / a1 ^ 2) - 1) = a1 / (2 * w1) := by
  field_simp
  ring

/-- The excitation rate gs times the derivative of ss = √(1 + 8·w1·gs/a1²) with respect to gs equals (ss² − 1)/(2·ss). -/
theorem excitation_rate_times_derivative_of_square_root_factor (a1 w1 gs ss : ℝ) (ha1 : 0 < a1) (hw1 : 0 < w1) (hgs : 0 < gs)
    (ess : ss = √(1 + 8 * w1 * gs / a1 ^ 2)) :
    gs * deriv (fun gs ↦ √(1 + 8 * w1 * gs / a1 ^ 2)) gs = (ss ^ 2 - 1) / (2 * ss) := by
  subst ess
  have hder : HasDerivAt (fun gs ↦ √(1 + 8 * w1 * gs / a1 ^ 2)) _ gs :=
    ((((hasDerivAt_id' _).const_mul (8 * w1)).div_const (a1 ^ 2)).const_add 1).sqrt (by positivity)
  rw [hder.deriv]
  rw [Real.sq_sqrt (by positivity)]
  ring

/-- With the steady-state density q2 = w1·uu²/(a2 + w2·uu) of level 2, the three-step balance of level 1, g3 = a1·uu + 2·w1·uu² + w2·uu·q2, reduces to g3 = a1·uu + (2 + ths)·w1·uu². -/
theorem three_step_level_one_balance_via_upward_fraction (a1 a2 w1 w2 uu q2 g3 ths : ℝ) (ha1 : 0 < a1) (ha2 : 0 < a2) (hw1 : 0 < w1)
    (hw2 : 0 < w2) (huu : 0 < uu) (eq2 : q2 = w1 * uu ^ 2 / (a2 + w2 * uu))
    (eg3 : g3 = a1 * uu + 2 * w1 * uu ^ 2 + w2 * uu * q2)
    (eths : ths = w2 * uu / (a2 + w2 * uu)) :
    g3 = a1 * uu + (2 + ths) * w1 * uu ^ 2 := by
  subst eths eg3 eq2
  ring

/-- With the steady-state densities of levels 2 and 3 in the three-step ladder, the decay rate a3·top3 of the top level equals the fraction ths of the transfer rate w1·uu² into level 2. -/
theorem top_level_decay_is_upward_fraction_of_first_transfer_rate (a2 a3 w1 w2 uu ths q2 top3 : ℝ) (ha2 : 0 < a2) (ha3 : 0 < a3) (hw1 : 0 < w1)
    (hw2 : 0 < w2) (huu : 0 < uu) (eths : ths = w2 * uu / (a2 + w2 * uu))
    (eq2 : q2 = w1 * uu ^ 2 / (a2 + w2 * uu)) (etop3 : top3 = w2 * uu * q2 / a3) :
    a3 * top3 = ths * w1 * uu ^ 2 := by
  subst etop3 eq2 eths
  field_simp

/-- The logarithmic derivative of the upward fraction ths with respect to the density uu of level 1, (uu/ths)·d(ths)/d(uu), equals 1 − ths. -/
theorem logarithmic_slope_of_upward_fraction (a2 w2 uu ths : ℝ) (ha2 : 0 < a2) (hw2 : 0 < w2) (huu : 0 < uu)
    (eths : ths = w2 * uu / (a2 + w2 * uu)) :
    uu * deriv (fun uu ↦ w2 * uu / (a2 + w2 * uu)) uu / ths = 1 - ths := by
  subst eths
  have hder : HasDerivAt (fun uu ↦ w2 * uu / (a2 + w2 * uu)) _ uu :=
    ((hasDerivAt_id' _).const_mul w2).fun_div (((hasDerivAt_id' _).const_mul w2).const_add a2) (by positivity)
  rw [hder.deriv]
  field_simp

end SteadyStatesOfEnergyTransferUpconversion
